import Mathlib

/-!
# Nested dissection costs of a crossbar with wire resistance and a planar resistor mesh

A resistor network's conductance matrix, on x×x tiles with x = 2^y, is factored as LDLᵀ by nested dissection with dense fronts. A cut of length ℓ carries ℓ unknowns in a crossbar with wire resistance, ℓ−1 in a planar mesh. One level has q×q blocks of side 2s, q = x/(2s), each with one long cut (length 2s) and two short cuts (length s). A front with a unknowns on its cut and b bordering its region stores a(a+1)/2+ab entries and takes a(a²+3ab+3b²+3a+6b−4)/6 multiplications and divisions (work). The hypotheses sum these over seven front types (q ≥ 2): lF0 and lF1 are one level's storage for crossbar and mesh, lW0 its crossbar work. FXs and FPs are the total storage of crossbar and mesh; dFs and dWs are the crossbar's extra storage and work. These four closed forms are taken as hypotheses.
-/

open Real

namespace NestedDissectionCostsOfACrossbar

/-- For the crossbar, the storage of the seven front types of one level, weighted by their numbers, adds up to q²(31s² + 2s) − 24qs². -/
theorem crossbar_level_storage (q s lF0 : ℝ) (hq : 0 < q) (hs : 0 < s)
    (elF0 : lF0 = (q - 2) ^ 2 * (2 * s * (2 * s + 1) / 2 + 2 * s * (4 * (2 * s))) + 4 * (q - 2) * (2 * s * (2 * s + 1) / 2 + 2 * s * (3 * (2 * s))) + 4 * (2 * s * (2 * s + 1) / 2 + 2 * s * (2 * (2 * s))) + (2 * q - 2) * (q - 2) * (s * (s + 1) / 2 + s * (2 * (2 * s) + 2 * s)) + 2 * (2 * q - 2) * (s * (s + 1) / 2 + s * (2 * (2 * s) + s)) + 2 * (q - 2) * (s * (s + 1) / 2 + s * (2 * s + 2 * s)) + 4 * (s * (s + 1) / 2 + s * (2 * s + s))) :
    lF0 = q ^ 2 * (31 * s ^ 2 + 2 * s) - q * 24 * s ^ 2 := by
  subst elF0
  ring

/-- For the planar mesh, the storage of the seven front types of one level, weighted by their numbers, adds up to q²(31s² − 38s + 12) − q(24s² − 30s + 10). -/
theorem planar_mesh_level_storage (q s lF1 : ℝ) (hq : 0 < q) (hs : 0 < s)
    (elF1 : lF1 = (q - 2) ^ 2 * ((2 * s - 1) * (2 * s - 1 + 1) / 2 + (2 * s - 1) * (4 * (2 * s - 1))) + 4 * (q - 2) * ((2 * s - 1) * (2 * s - 1 + 1) / 2 + (2 * s - 1) * (3 * (2 * s - 1))) + 4 * ((2 * s - 1) * (2 * s - 1 + 1) / 2 + (2 * s - 1) * (2 * (2 * s - 1))) + (2 * q - 2) * (q - 2) * ((s - 1) * (s - 1 + 1) / 2 + (s - 1) * (2 * (2 * s - 1) + 2 * (s - 1))) + 2 * (2 * q - 2) * ((s - 1) * (s - 1 + 1) / 2 + (s - 1) * (2 * (2 * s - 1) + (s - 1))) + 2 * (q - 2) * ((s - 1) * (s - 1 + 1) / 2 + (s - 1) * (2 * s - 1 + 2 * (s - 1))) + 4 * ((s - 1) * (s - 1 + 1) / 2 + (s - 1) * (2 * s - 1 + (s - 1)))) :
    lF1 = q ^ 2 * (31 * s ^ 2 + (2 - 40) * s + 12) - q * (24 * s ^ 2 - 30 * s + 10) := by
  subst elF1
  ring

/-- For the crossbar, the work of the seven front types of one level, weighted by their numbers, adds up to q²(371s³/3 + 31s² − 8s/3) − q(174s³ + 24s²) + 40s³. -/
theorem crossbar_level_work (q s lW0 : ℝ) (hq : 0 < q) (hs : 0 < s)
    (elW0 : lW0 = (q - 2) ^ 2 * (2 * s * ((2 * s) ^ 2 + 3 * (2 * s) * (4 * (2 * s)) + 3 * (4 * (2 * s)) ^ 2 + 3 * (2 * s) + 6 * (4 * (2 * s)) - 4) / 6) + 4 * (q - 2) * (2 * s * ((2 * s) ^ 2 + 3 * (2 * s) * (3 * (2 * s)) + 3 * (3 * (2 * s)) ^ 2 + 3 * (2 * s) + 6 * (3 * (2 * s)) - 4) / 6) + 4 * (2 * s * ((2 * s) ^ 2 + 3 * (2 * s) * (2 * (2 * s)) + 3 * (2 * (2 * s)) ^ 2 + 3 * (2 * s) + 6 * (2 * (2 * s)) - 4) / 6) + (2 * q - 2) * (q - 2) * (s * (s ^ 2 + 3 * s * (2 * (2 * s) + 2 * s) + 3 * (2 * (2 * s) + 2 * s) ^ 2 + 3 * s + 6 * (2 * (2 * s) + 2 * s) - 4) / 6) + 2 * (2 * q - 2) * (s * (s ^ 2 + 3 * s * (2 * (2 * s) + s) + 3 * (2 * (2 * s) + s) ^ 2 + 3 * s + 6 * (2 * (2 * s) + s) - 4) / 6) + 2 * (q - 2) * (s * (s ^ 2 + 3 * s * (2 * s + 2 * s) + 3 * (2 * s + 2 * s) ^ 2 + 3 * s + 6 * (2 * s + 2 * s) - 4) / 6) + 4 * (s * (s ^ 2 + 3 * s * (2 * s + s) + 3 * (2 * s + s) ^ 2 + 3 * s + 6 * (2 * s + s) - 4) / 6)) :
    lW0 = q ^ 2 * (371 * s ^ 3 / 3 + 31 * s ^ 2 - 8 * s / 3) + q * ((-174) * s ^ 3 - 24 * s ^ 2) + 40 * s ^ 3 := by
  subst elW0
  ring

/-- The four contributions to the crossbar's extra storage, each given already summed over the levels, combine to 16x² − 15xy − 10x − 6. -/
theorem extra_storage_terms_collected (x y dFs : ℝ) (hx : 0 < x) (hy : 0 < y)
    (edFs : dFs = 16 * x ^ 2 - 15 * x * y - 10 * x - 6) :
    20 * (x ^ 2 - x) - 4 * (x ^ 2 - 1) - 15 * x * y + 10 * (x - 1) = dFs := by
  subst edFs
  ring

/-- The four given contributions to the crossbar's extra work (the level sums of the terms in q², in q and free of q, and a top-level addition) combine to 223x²y/4 − 502x²/3 + 157xy/2 + 247x/2 + 8y + 139/3. -/
theorem extra_work_terms_collected (x y dWs : ℝ) (hx : 0 < x) (hy : 0 < y)
    (edWs : dWs = 223 * x ^ 2 * y / 4 - 502 * x ^ 2 / 3 + 157 * x * y / 2 + 247 * x / 2 + 8 * y + 139 / 3) :
    223 * x ^ 2 * y / 4 - 45 * x ^ 2 + 50 * x - 5 + ((-305) * x ^ 2 / 2 + 157 * x * y / 2 + 245 * x / 2 + 30) + (68 * (x ^ 2 - 1) / 3 - 40 * (x - 1) + 8 * y) + (15 * x ^ 2 / 2 - 9 * x + 4) = dWs := by
  subst edWs
  ring

/-- The closed form for the crossbar's total storage minus that for its extra storage equals the closed form for the planar mesh, 31x²y/4 − 27x² + 15xy + 21x + 6. -/
theorem crossbar_storage_minus_extra_eq_planar_storage (x y FPs FXs dFs : ℝ) (hx : 0 < x) (hy : 0 < y)
    (eFPs : FPs = 31 * x ^ 2 * y / 4 - 27 * x ^ 2 + 15 * x * y + 21 * x + 6)
    (eFXs : FXs = 31 * x ^ 2 * y / 4 - 11 * x ^ 2 + 11 * x)
    (edFs : dFs = 16 * x ^ 2 - 15 * x * y - 10 * x - 6) :
    FXs - dFs = FPs := by
  subst edFs eFXs eFPs
  ring

end NestedDissectionCostsOfACrossbar
